import Mathlib

/-!
# Phase reaction and Gibbs energies of three phases in a binary system

Three phases, numbered 1 to 3, coexist in a system of two components at common temperature and pressure. The mole fractions of the first component in the phases are a1, a2, a3, those of the second b1, b2, b3. The numbers k1, k2, k3 are the coefficients of the reaction among the phases, positive for products and negative for reactants. They are the 2×2 determinants of the composition matrix (one row per phase) with row 1, 2 or 3 deleted, taken with the signs +, −, +.

For comparing Gibbs energies, the phases have fixed compositions, and x1, x2, x3 denote their mole fractions of the second component. Here s1, s2, s3 are their Gibbs energies per mole of components at a given temperature and pressure, with the zero of energy chosen so that all three are positive. Phases 1 and 3 differ in composition.
-/

open Real

namespace PhaseReactionAndGibbsEnergiesOf

/-- The reaction among the three phases with coefficients k1, k2, k3 conserves the amount of the first component. -/
theorem phase_reaction_conserves_first_component (a1 a2 a3 b1 b2 b3 k1 k2 k3 : ℝ) (ha1 : 0 < a1) (ha2 : 0 < a2) (ha3 : 0 < a3)
    (hb1 : 0 < b1) (hb2 : 0 < b2) (hb3 : 0 < b3) (ek1 : k1 = a2 * b3 - b2 * a3)
    (ek2 : k2 = -(a1 * b3 - b1 * a3)) (ek3 : k3 = a1 * b2 - b1 * a2) :
    k1 * a1 + k2 * a2 + k3 * a3 = 0 := by
  subst ek3 ek2 ek1
  ring

/-- The reaction with the same coefficients also conserves the amount of the second component. -/
theorem phase_reaction_conserves_second_component (a1 a2 a3 b1 b2 b3 k1 k2 k3 : ℝ) (ha1 : 0 < a1) (ha2 : 0 < a2) (ha3 : 0 < a3)
    (hb1 : 0 < b1) (hb2 : 0 < b2) (hb3 : 0 < b3) (ek1 : k1 = a2 * b3 - b2 * a3)
    (ek2 : k2 = -(a1 * b3 - b1 * a3)) (ek3 : k3 = a1 * b2 - b1 * a2) :
    k1 * b1 + k2 * b2 + k3 * b3 = 0 := by
  subst ek3 ek2 ek1
  ring

/-- Draw a straight line through the points of phases 1 and 3 in a plot of Gibbs energy against composition. The height of phase 2 above this line equals minus the sum of the three Gibbs energies, weighted by x3 − x2, x1 − x3 and x2 − x1, divided by x3 − x1. -/
theorem gibbs_energy_relative_to_line_through_other_phases (s1 s2 s3 x1 x2 x3 : ℝ) (hs1 : 0 < s1) (hs2 : 0 < s2) (hs3 : 0 < s3) (hx1 : 0 < x1)
    (hx2 : 0 < x2) (hx3 : 0 < x3) (hne : x3 - x1 ≠ 0) :
    s2 - ((x3 - x2) * s1 + (x2 - x1) * s3) / (x3 - x1) = (-((x3 - x2) * s1 + (x1 - x3) * s2 + (x2 - x1) * s3)) / (x3 - x1) := by
  field_simp
  ring

end PhaseReactionAndGibbsEnergiesOf
